import Mathlib

/-!
# Carrier transmission through a field-free channel with backscattering

Carriers cross a channel of length L between two contacts, in a steady state without an electric field, generation or loss. Scattering is phase-incoherent: over a short distance dx, a carrier moving either way is turned around with probability dx/lam, so lam is the mean free path for backscattering. The left contact injects the flux a (carriers per unit time). Fp and Fm are the right-moving and left-moving fluxes at position x, both counted as positive, when the right contact injects nothing. If the right contact injects the flux b, J2 is the net flux to the right. All carriers have speed v, and their density per unit length is the sum of the two fluxes divided by v. T1 and T2 are the transmissions of two slabs, and T12 is that of the two in series, including repeated reflections between them.
-/

open Real

namespace CarrierTransmissionThroughAFieldFree

/-- For injection from the left only, the linear profile of the right-moving flux has the slope −(Fp − Fm)/lam, as its flux equation requires. -/
theorem right_moving_flux_satisfies_flux_equation (L lam x a Fm Fp : ℝ) (hL : 0 < L) (hlam : 0 < lam) (hx : 0 < x) (ha : 0 < a)
    (eFm : Fm = a * (L - x) / (lam + L)) (eFp : Fp = a * (lam + L - x) / (lam + L)) :
    deriv (fun x ↦ a * (lam + L - x) / (lam + L)) x = (-(Fp - Fm)) / lam := by
  subst eFp eFm
  have hder : HasDerivAt (fun x ↦ a * (lam + L - x) / (lam + L)) _ x :=
    (((hasDerivAt_id' _).const_sub (lam + L)).const_mul a).div_const (lam + L)
  rw [hder.deriv]
  field_simp
  ring

/-- For injection from the left only, the linear profile of the left-moving flux also has the slope −(Fp − Fm)/lam, as its flux equation requires. -/
theorem left_moving_flux_satisfies_flux_equation (L lam x a Fm Fp : ℝ) (hL : 0 < L) (hlam : 0 < lam) (hx : 0 < x) (ha : 0 < a)
    (eFm : Fm = a * (L - x) / (lam + L)) (eFp : Fp = a * (lam + L - x) / (lam + L)) :
    deriv (fun x ↦ a * (L - x) / (lam + L)) x = (-(Fp - Fm)) / lam := by
  subst eFp eFm
  have hder : HasDerivAt (fun x ↦ a * (L - x) / (lam + L)) _ x :=
    (((hasDerivAt_id' _).const_sub L).const_mul a).div_const (lam + L)
  rw [hder.deriv]
  field_simp
  ring

/-- At x = 0, the profile of the right-moving flux takes the value a injected by the left contact. -/
theorem right_moving_flux_at_left_end (L lam a : ℝ) (hL : 0 < L) (hlam : 0 < lam) (ha : 0 < a) :
    a * (lam + L - 0) / (lam + L) = a := by
  field_simp
  ring

/-- At x = L, the profile of the left-moving flux for injection from the left only is zero. -/
theorem left_moving_flux_vanishes_at_right_end (L lam a : ℝ) (hL : 0 < L) (hlam : 0 < lam) (ha : 0 < a) :
    a * (L - L) / (lam + L) = 0 := by
  ring

/-- The right-moving flux at x = L, divided by the injected flux a, is the transmission lam/(lam + L). -/
theorem transmission_of_slab (L lam a : ℝ) (hL : 0 < L) (hlam : 0 < lam) (ha : 0 < a) :
    a * (lam + L - L) / (lam + L) / a = lam / (lam + L) := by
  field_simp
  ring

/-- The left-moving flux at x = 0, divided by the injected flux a, is the reflection L/(lam + L). -/
theorem reflection_of_slab (L lam a : ℝ) (hL : 0 < L) (hlam : 0 < lam) (ha : 0 < a) :
    a * (L - 0) / (lam + L) / a = L / (lam + L) := by
  field_simp
  ring

/-- With injection from both contacts and the net flux (a − b)·lam/(lam + L), the left-moving flux at x = L equals the flux b injected there. -/
theorem left_moving_flux_at_right_end_with_two_contacts (L lam a b : ℝ) (hL : 0 < L) (hlam : 0 < lam) (ha : 0 < a) (hb : 0 < b) :
    a - (a - b) * lam / (lam + L) * L / lam - (a - b) * lam / (lam + L) = b := by
  field_simp
  ring

/-- With injection from both contacts, the net flux J2 equals −D times the derivative of the carrier density with respect to x, where the diffusion coefficient D is lam·v/2. -/
theorem net_flux_obeys_fick_law (L lam x a b v J2 : ℝ) (hL : 0 < L) (hlam : 0 < lam) (hx : 0 < x) (ha : 0 < a)
    (hb : 0 < b) (hv : 0 < v) (eJ2 : J2 = (a - b) * lam / (lam + L)) :
    (-(lam * v / 2)) * deriv (fun x ↦ (a - (a - b) * lam / (lam + L) * x / lam + (a - (a - b) * lam / (lam + L) * x / lam - (a - b) * lam / (lam + L))) / v) x = J2 := by
  subst eJ2
  have hder : HasDerivAt (fun x ↦ (a - (a - b) * lam / (lam + L) * x / lam + (a - (a - b) * lam / (lam + L) * x / lam - (a - b) * lam / (lam + L))) / v) _ x :=
    (((((hasDerivAt_id' _).const_mul ((a - b) * lam / (lam + L))).div_const lam).const_sub a).fun_add (((((hasDerivAt_id' _).const_mul ((a - b) * lam / (lam + L))).div_const lam).const_sub a).sub_const ((a - b) * lam / (lam + L)))).div_const v
  rw [hder.deriv]
  field_simp
  ring

/-- The density 2a/v assigned to the left contact exceeds the carrier density at x = 0 by J2/v. -/
theorem density_drop_at_left_contact (L lam a b v J2 : ℝ) (hL : 0 < L) (hlam : 0 < lam) (ha : 0 < a) (hb : 0 < b) (hv : 0 < v)
    (eJ2 : J2 = (a - b) * lam / (lam + L)) :
    2 * a / v - (a - (a - b) * lam / (lam + L) * 0 / lam + (a - (a - b) * lam / (lam + L) * 0 / lam - (a - b) * lam / (lam + L))) / v = J2 / v := by
  subst eJ2
  ring

/-- The carrier density at x = L exceeds the density 2b/v assigned to the right contact by J2/v. -/
theorem density_drop_at_right_contact (L lam a b v J2 : ℝ) (hL : 0 < L) (hlam : 0 < lam) (ha : 0 < a) (hb : 0 < b) (hv : 0 < v)
    (eJ2 : J2 = (a - b) * lam / (lam + L)) :
    (a - (a - b) * lam / (lam + L) * L / lam + (a - (a - b) * lam / (lam + L) * L / lam - (a - b) * lam / (lam + L))) / v - 2 * b / v = J2 / v := by
  subst eJ2
  field_simp
  ring

/-- If two slabs in series have the transmission T12 = T1·T2/(1 − (1 − T1)(1 − T2)), their ratios of reflection to transmission, (1 − T)/T, add up to that of the pair. -/
theorem reflection_to_transmission_ratio_adds_in_series (T1 T2 T12 : ℝ) (hT1 : 0 < T1) (hT2 : 0 < T2) (hne : 1 - (1 - T1) * (1 - T2) ≠ 0)
    (hne1 : T12 ≠ 0) (eT12 : T12 = T1 * T2 / (1 - (1 - T1) * (1 - T2))) :
    (1 - T12) / T12 = (1 - T1) / T1 + (1 - T2) / T2 := by
  subst eT12
  field_simp
  ring

end CarrierTransmissionThroughAFieldFree
